import Mathlib

/-!
# Motional narrowing: the dephasing exponent and a term of the line width

A two-level system dephases under classical, stationary, zero-mean Gaussian frequency noise with correlation function Δ² exp(−|t|/τ). Its coherence decays as exp(−G(t)), with the dephasing exponent G(t) = κ²[exp(−t/τ) − 1 + t/τ], where κ = Δτ; this form is taken as given. The Markov dephasing rate is Γ = Δ²τ. With a second, independent dephasing channel of constant rate Γc, and η = Γcτ, the half width w of the line obeys w/Δ ≈ κ + η/κ for κ² + η ≪ 1.

In the theorems, Dl is the root-mean-square noise amplitude Δ (an angular frequency), tau is the correlation time τ, t is the time, Gt is G(t), et is η, and k is κ as a variable of differentiation. Dl, tau, t and et are positive.
-/

open Real

namespace MotionalNarrowingTheDephasingExponentAnd

/-- The derivative of the dephasing exponent G with respect to time, the instantaneous dephasing rate, equals Δ²τ[1 − exp(−t/τ)]. -/
theorem dephasing_exponent_time_derivative (Dl tau t : ℝ) (hDl : 0 < Dl) (htau : 0 < tau) (ht : 0 < t) :
    deriv (fun t ↦ (Dl * tau) ^ 2 * (exp ((-t) / tau) - 1 + t / tau)) t = Dl ^ 2 * tau * (1 - exp ((-t) / tau)) := by
  have hder : HasDerivAt (fun t ↦ (Dl * tau) ^ 2 * (exp ((-t) / tau) - 1 + t / tau)) _ t :=
    ((((hasDerivAt_id' _).fun_neg.div_const tau).exp.sub_const 1).fun_add ((hasDerivAt_id' _).div_const tau)).const_mul ((Dl * tau) ^ 2)
  rw [hder.deriv]
  field_simp
  ring

/-- The Markov exponent Γt = Δ²τt minus the dephasing exponent G(t) equals κ²[1 − exp(−t/τ)]. -/
theorem markov_exponent_minus_dephasing_exponent (Dl tau t Gt : ℝ) (hDl : 0 < Dl) (htau : 0 < tau) (ht : 0 < t)
    (eGt : Gt = (Dl * tau) ^ 2 * (exp ((-t) / tau) - 1 + t / tau)) :
    Dl ^ 2 * tau * t - Gt = (Dl * tau) ^ 2 * (1 - exp ((-t) / tau)) := by
  subst eGt
  field_simp
  ring

/-- At t = 2τ the dephasing exponent G equals (1 + e⁻²)κ². -/
theorem dephasing_exponent_at_twice_correlation_time (Dl tau : ℝ) (hDl : 0 < Dl) (htau : 0 < tau) :
    (Dl * tau) ^ 2 * (exp ((-(2 * tau)) / tau) - 1 + 2 * tau / tau) = (1 + exp (-2)) * (Dl * tau) ^ 2 := by
  field_simp
  ring

/-- At fixed η, the second channel's term η/κ in the reduced half width κ + η/κ has derivative −1 with respect to κ at κ = √η. -/
theorem second_channel_width_term_slope_at_sqrt_eta (et : ℝ) (het : 0 < et) :
    deriv (fun k ↦ et / k) (√et) = -1 := by
  have hder : HasDerivAt (fun k ↦ et / k) _ (√et) :=
    (hasDerivAt_const _ et).fun_div (hasDerivAt_id' _) (by positivity)
  rw [hder.deriv]
  field_simp
  rw [Real.sq_sqrt (by positivity)]
  ring

end MotionalNarrowingTheDephasingExponentAnd
